import Mathlib

/-!
# Spreader-to-pillar thermal resistance of a thin film in a two-node model

A film conducts heat steadily by Fourier's law, with temperature uniform through its thickness. Sh is its sheet conductance (constant in-plane conductivity times thickness). A circular cell of radius b with an adiabatic edge receives uniform heat flux q. All heat leaves through a central pillar of radius a < b and thermal resistance Rp, above which the film is isothermal. Temperatures are measured from the sink at the pillar's foot; r is the radial coordinate.

With Lg = ln(b/a), the source-free profile w = ln(r/a)/Lg interpolates between two nodes, pillar top and cell edge, joined by conductance Gs = 2π·Sh/Lg. Three heat-balance results are taken as given: the pillar-top temperature Tpil = qπb²·Rp, the rise from pillar top to edge dT = q[b²·Lg−(b²−a²)/2]/(2Sh), and the continuous film's temperature Tr = Tpil + q[b²·ln(r/a)−(r²−a²)/2]/(2Sh). The deviation dev is q[(b²−a²)w−(r²−a²)]/(4Sh).
-/

open Real

namespace SpreaderToPillarThermalResistanceOf

/-- For the logarithmic profile w(r) = ln(r/a)/ln(b/a), the conductance 2πr·Sh·dw/dr equals Gs = 2π·Sh/Lg at every radius r > 0. -/
theorem log_profile_conductance_independent_of_radius (a b r Sh Lg Gs : ℝ) (ha : 0 < a) (hb : 0 < b) (hr : 0 < r) (hSh : 0 < Sh) (hne : Lg ≠ 0)
    (hne1 : log (b / a) ≠ 0) (eLg : Lg = log (b / a)) (eGs : Gs = 2 * π * Sh / Lg) :
    2 * π * r * Sh * deriv (fun r ↦ log (r / a) / log (b / a)) r = Gs := by
  subst eGs eLg
  have hder : HasDerivAt (fun r ↦ log (r / a) / log (b / a)) _ r :=
    (((hasDerivAt_id' _).div_const a).log (by positivity)).div_const (log (b / a))
  rw [hder.deriv]
  field_simp

/-- The edge temperature Tpil + dT divided by the collected power qπb² equals the pillar resistance Rp plus the spreader resistance [Lg − (1 − a²/b²)/2]/(2π·Sh). -/
theorem cell_resistance_eq_pillar_plus_spreader (a b q Sh Rp Lg Tpil dT : ℝ) (ha : 0 < a) (hb : 0 < b) (hq : 0 < q) (hSh : 0 < Sh)
    (hRp : 0 < Rp) (eLg : Lg = log (b / a)) (eTpil : Tpil = q * π * b ^ 2 * Rp)
    (edT : dT = q * (b ^ 2 * Lg - (b ^ 2 - a ^ 2) / 2) / (2 * Sh)) :
    (Tpil + dT) / (q * π * b ^ 2) = Rp + (Lg - (1 - a ^ 2 / b ^ 2) / 2) / (2 * π * Sh) := by
  subst edT eTpil eLg
  field_simp

/-- At r = a, the continuous film's temperature profile equals the pillar-top temperature Tpil. -/
theorem film_profile_at_pillar_radius_eq_pillar_temperature (a b q Sh Rp Tpil : ℝ) (ha : 0 < a) (hb : 0 < b) (hq : 0 < q) (hSh : 0 < Sh)
    (hRp : 0 < Rp) (eTpil : Tpil = q * π * b ^ 2 * Rp) :
    q * π * b ^ 2 * Rp + q * (b ^ 2 * log (a / a) - (a ^ 2 - a ^ 2) / 2) / (2 * Sh) = Tpil := by
  subst eTpil
  norm_num

/-- The continuous film's temperature Tr minus the two-node interpolation Tpil + dT·w equals dev = q[(b² − a²)w − (r² − a²)]/(4Sh). -/
theorem film_profile_minus_interpolation_eq_deviation (a b r q Sh Rp Tpil Tr Lg dT w dev : ℝ) (ha : 0 < a) (hb : 0 < b) (hr : 0 < r)
    (hq : 0 < q) (hSh : 0 < Sh) (hRp : 0 < Rp) (hne : Lg ≠ 0)
    (eTpil : Tpil = q * π * b ^ 2 * Rp)
    (eTr : Tr = Tpil + q * (b ^ 2 * log (r / a) - (r ^ 2 - a ^ 2) / 2) / (2 * Sh))
    (eLg : Lg = log (b / a)) (edT : dT = q * (b ^ 2 * Lg - (b ^ 2 - a ^ 2) / 2) / (2 * Sh))
    (ew : w = log (r / a) / Lg)
    (edev : dev = q * ((b ^ 2 - a ^ 2) * w - (r ^ 2 - a ^ 2)) / (4 * Sh)) :
    Tr - (Tpil + dT * w) = dev := by
  subst edev ew edT eLg eTr eTpil
  field_simp
  ring

/-- The deviation of the continuous profile from the two-node interpolation is zero at the pillar radius r = a. -/
theorem deviation_vanishes_at_pillar_radius (a b q Sh : ℝ) (ha : 0 < a) (hb : 0 < b) (hq : 0 < q) (hSh : 0 < Sh)
    (hne : log (b / a) ≠ 0) :
    q * ((b ^ 2 - a ^ 2) * (log (a / a) / log (b / a)) - (a ^ 2 - a ^ 2)) / (4 * Sh) = 0 := by
  norm_num

/-- The deviation of the continuous profile from the two-node interpolation is zero at the cell edge r = b. -/
theorem deviation_vanishes_at_cell_edge (a b q Sh : ℝ) (ha : 0 < a) (hb : 0 < b) (hq : 0 < q) (hSh : 0 < Sh)
    (hne : log (b / a) ≠ 0) :
    q * ((b ^ 2 - a ^ 2) * (log (b / a) / log (b / a)) - (b ^ 2 - a ^ 2)) / (4 * Sh) = 0 := by
  field_simp
  ring

end SpreaderToPillarThermalResistanceOf
